import Mathlib

/-!
# Bruggeman effective medium for porous silicon

Porous silicon is modelled as a symmetric Bruggeman mixture of silicon and pores, with grains small compared with the wavelength. A d-dimensional sphere (d = 2 or 3) of permittivity w sits in the effective medium of permittivity e; field is the uniform field inside it divided by the far field. In the mixture, es is the permittivity of silicon, g its volume fraction and w the permittivity of the pores. In the derivative, q is the porosity, 1 minus the silicon fraction, and e is the effective permittivity of the layer with filled pores.

In the last theorem, es is instead the dc conductivity of silicon, and the pores are insulating. The grains are aligned ellipsoids with depolarisation factor L along the applied field, and sL is the effective conductivity in that direction.
-/

open Real

namespace BruggemanEffectiveMediumForPorousSilicon

/-- The inner field ratio d·e/(w + (d − 1)·e) satisfies the condition that the normal displacement is continuous at the surface of the sphere. -/
theorem inner_field_satisfies_normal_displacement_continuity (e w d field : ℝ) (he : 0 < e) (hw : 0 < w) (hd : 0 < d) (hne : w + (d - 1) * e ≠ 0)
    (efield : field = d * e / (w + (d - 1) * e)) :
    e * (1 + (d - 1) * (1 - field)) = w * field := by
  subst efield
  grind

/-- The inner field minus the far field, in units of the far field, is −(w − e)/(w + (d − 1)·e). -/
theorem inner_field_deviation_from_far_field (e w d field : ℝ) (he : 0 < e) (hw : 0 < w) (hd : 0 < d) (hne : w + (d - 1) * e ≠ 0)
    (efield : field = d * e / (w + (d - 1) * e)) :
    field - 1 = (-(w - e)) / (w + (d - 1) * e) := by
  subst efield
  grind

/-- The numerator of the two-phase Bruggeman sum over a common denominator equals a quadratic polynomial in the effective permittivity e. -/
theorem bruggeman_numerator_as_quadratic (es e w g d : ℝ) (hes : 0 < es) (he : 0 < e) (hw : 0 < w) (hg : 0 < g) (hd : 0 < d) :
    g * (es - e) * (w + (d - 1) * e) + (1 - g) * (w - e) * (es + (d - 1) * e) = es * w + ((d * g - 1) * es + (d * (1 - g) - 1) * w) * e - (d - 1) * e ^ 2 := by
  ring

/-- This is the derivative of the Bruggeman expression for the pore filler's permittivity with respect to the effective permittivity e, in three dimensions and at fixed porosity q. -/
theorem deriv_filler_permittivity_wrt_effective_permittivity (es e q : ℝ) (hes : 0 < es) (he : 0 < e) (hq : 0 < q) (hne : es + (3 * q - 1) * e ≠ 0)
    (hne1 : (es + (3 * q - 1) * e) ^ 2 ≠ 0) :
    deriv (fun e ↦ e * (2 * e - (2 - 3 * q) * es) / (es + (3 * q - 1) * e)) e = (4 * e * es - (2 - 3 * q) * es ^ 2 + 2 * (3 * q - 1) * e ^ 2) / (es + (3 * q - 1) * e) ^ 2 := by
  have hder : HasDerivAt (fun e ↦ e * (2 * e - (2 - 3 * q) * es) / (es + (3 * q - 1) * e)) _ e :=
    ((hasDerivAt_id' _).fun_mul (((hasDerivAt_id' _).const_mul 2).sub_const ((2 - 3 * q) * es))).fun_div (((hasDerivAt_id' _).const_mul (3 * q - 1)).const_add es) hne
  rw [hder.deriv]
  ring

/-- If the effective conductivity is sL = es·(g − L)/(1 − L), the silicon term of the Bruggeman sum for aligned ellipsoids equals (1 − g)/(1 − L). -/
theorem silicon_bruggeman_term_for_aligned_ellipsoids (es g L sL : ℝ) (hes : 0 < es) (hg : 0 < g) (hL : 0 < L) (hne : 1 - L ≠ 0)
    (hne1 : sL + L * (es - sL) ≠ 0) (esL : sL = es * (g - L) / (1 - L)) :
    g * (es - sL) / (sL + L * (es - sL)) = (1 - g) / (1 - L) := by
  subst esL
  grind

end BruggemanEffectiveMediumForPorousSilicon
